import Mathlib

/-!
# Random bits from the telegraph noise of a flash cell: transition probabilities and entropy rate

A trap in a flash cell is empty (0) or filled (1). It captures and emits electrons at constant, history-independent rates 1/tc and 1/te, where tc and te are the mean empty and filled dwell times. In the steady state it is read at intervals t, without error or disturbance, giving a bit stream.

gs = 1/tc+1/te is the relaxation rate and lam = exp(−gs·t) the memory factor. p0 = tc/(tc+te) and p1 = te/(tc+te) are the steady probabilities of empty and filled; pp also stands for p1. qs is the probability of being filled at time sc, and q0 its initial value. aa = p1·(1−lam) and bb = p0·(1−lam) are the probabilities of the flips 0→1 and 1→0 between successive reads. With h the binary entropy, the entropy rate is p0·h(aa)+p1·h(bb) bits per sample; log is the natural logarithm.
-/

open Real

namespace RandomBitsFromTheTelegraphNoise

/-- For positive q0 and sc, the occupancy qs = p1 + (q0 − p1)·exp(−gs·sc) satisfies the rate equation: its derivative with respect to sc is the capture term (1 − qs)/tc minus the emission term qs/te. -/
theorem exponential_relaxation_solves_rate_equation (tc te sc q0 gs p1 qs : ℝ) (htc : 0 < tc) (hte : 0 < te) (hsc : 0 < sc) (hq0 : 0 < q0)
    (egs : gs = 1 / tc + 1 / te) (ep1 : p1 = te / (tc + te))
    (eqs : qs = p1 + (q0 - p1) * exp ((-gs) * sc)) :
    deriv (fun sc ↦ te / (tc + te) + (q0 - te / (tc + te)) * exp ((-(1 / tc + 1 / te)) * sc)) sc = (1 - qs) / tc - qs / te := by
  subst eqs ep1 egs
  have hder : HasDerivAt (fun sc ↦ te / (tc + te) + (q0 - te / (tc + te)) * exp ((-(1 / tc + 1 / te)) * sc)) _ sc :=
    (((hasDerivAt_id' _).const_mul (-(1 / tc + 1 / te))).exp.const_mul (q0 - te / (tc + te))).const_add (te / (tc + te))
  rw [hder.deriv]
  field_simp
  ring

/-- The steady probability p1 of the filled state equals the capture rate 1/tc divided by the relaxation rate gs. -/
theorem filled_probability_eq_capture_rate_div_relaxation_rate (tc te gs p1 : ℝ) (htc : 0 < tc) (hte : 0 < te) (egs : gs = 1 / tc + 1 / te)
    (ep1 : p1 = te / (tc + te)) :
    p1 = 1 / (gs * tc) := by
  subst ep1 egs
  field_simp
  ring

/-- The steady probability p0 of the empty state equals the emission rate 1/te divided by the relaxation rate gs. -/
theorem empty_probability_eq_emission_rate_div_relaxation_rate (tc te gs p0 : ℝ) (htc : 0 < tc) (hte : 0 < te) (egs : gs = 1 / tc + 1 / te)
    (ep0 : p0 = tc / (tc + te)) :
    p0 = 1 / (gs * te) := by
  subst ep0 egs
  field_simp
  ring

/-- For a trap that starts empty, the exponentially relaxing occupancy after one sampling interval t equals aa = p1·(1 − lam). -/
theorem flip_probability_from_empty (tc te t gs lam p1 aa : ℝ) (htc : 0 < tc) (hte : 0 < te) (ht : 0 < t)
    (egs : gs = 1 / tc + 1 / te) (elam : lam = exp ((-gs) * t)) (ep1 : p1 = te / (tc + te))
    (eaa : aa = p1 * (1 - lam)) :
    te / (tc + te) + (0 - te / (tc + te)) * exp ((-(1 / tc + 1 / te)) * t) = aa := by
  subst eaa ep1 elam egs
  ring

/-- For a trap that starts filled, one minus the exponentially relaxing occupancy after one sampling interval t equals bb = p0·(1 − lam). -/
theorem flip_probability_from_filled (tc te t gs lam p0 bb : ℝ) (htc : 0 < tc) (hte : 0 < te) (ht : 0 < t)
    (egs : gs = 1 / tc + 1 / te) (elam : lam = exp ((-gs) * t)) (ep0 : p0 = tc / (tc + te))
    (ebb : bb = p0 * (1 - lam)) :
    1 - (te / (tc + te) + (1 - te / (tc + te)) * exp ((-(1 / tc + 1 / te)) * t)) = bb := by
  subst ebb ep0 elam egs
  field_simp
  ring

/-- The probability flow p0·aa from 0 to 1 between successive reads equals the reverse flow p1·bb. -/
theorem flip_probability_flows_balance (tc te t gs lam p1 aa p0 bb : ℝ) (htc : 0 < tc) (hte : 0 < te) (ht : 0 < t)
    (egs : gs = 1 / tc + 1 / te) (elam : lam = exp ((-gs) * t)) (ep1 : p1 = te / (tc + te))
    (eaa : aa = p1 * (1 - lam)) (ep0 : p0 = tc / (tc + te)) (ebb : bb = p0 * (1 - lam)) :
    p0 * aa = p1 * bb := by
  subst ebb ep0 eaa ep1 elam egs
  ring

/-- The covariance of neighbouring bits, p1·(1 − bb) − p1², equals the single-bit variance p0·p1 times the memory factor lam. -/
theorem covariance_of_neighbouring_bits (tc te t gs lam p0 bb p1 : ℝ) (htc : 0 < tc) (hte : 0 < te) (ht : 0 < t)
    (egs : gs = 1 / tc + 1 / te) (elam : lam = exp ((-gs) * t)) (ep0 : p0 = tc / (tc + te))
    (ebb : bb = p0 * (1 - lam)) (ep1 : p1 = te / (tc + te)) :
    p1 * (1 - bb) - p1 ^ 2 = p0 * p1 * lam := by
  subst ep1 ebb ep0 elam egs
  field_simp
  ring

/-- The determinant (1 − aa)·(1 − bb) − aa·bb of the transition matrix between successive reads equals the memory factor lam. -/
theorem transition_determinant_eq_memory_factor (tc te t gs lam p1 aa p0 bb : ℝ) (htc : 0 < tc) (hte : 0 < te) (ht : 0 < t)
    (egs : gs = 1 / tc + 1 / te) (elam : lam = exp ((-gs) * t)) (ep1 : p1 = te / (tc + te))
    (eaa : aa = p1 * (1 - lam)) (ep0 : p0 = tc / (tc + te)) (ebb : bb = p0 * (1 - lam)) :
    (1 - aa) * (1 - bb) - aa * bb = lam := by
  subst ebb ep0 eaa ep1 elam egs
  field_simp
  ring

/-- With the memory factor set to zero, the entropy rate expression (1 − pp)·h(pp) + pp·h(1 − pp) equals the binary entropy h(pp) of a single bit. -/
theorem entropy_rate_at_zero_memory_eq_binary_entropy (pp : ℝ) (hpp : 0 < pp) (hne : log 2 ≠ 0) :
    ((1 - pp) * ((-(pp * (1 - 0))) * log (pp * (1 - 0)) - (1 - pp * (1 - 0)) * log (1 - pp * (1 - 0))) + pp * ((-((1 - pp) * (1 - 0))) * log ((1 - pp) * (1 - 0)) - (1 - (1 - pp) * (1 - 0)) * log (1 - (1 - pp) * (1 - 0)))) / log 2 = ((-pp) * log pp - (1 - pp) * log (1 - pp)) / log 2 := by
  ring

/-- The trap's mean switching rate in the steady state, p0/tc + p1/te, equals 2/(tc + te). -/
theorem mean_switching_rate (tc te p0 p1 : ℝ) (htc : 0 < tc) (hte : 0 < te) (ep0 : p0 = tc / (tc + te))
    (ep1 : p1 = te / (tc + te)) :
    p0 / tc + p1 / te = 2 / (tc + te) := by
  subst ep1 ep0
  field_simp
  ring

end RandomBitsFromTheTelegraphNoise
